import Mathlib

/-!
# Row order and film order in a zinc-blende alloy beneath surface dimers

Phosphorus dimers on the (001) surface of a zinc-blende alloy AₓB₁₋ₓP split a buried cation layer into equally many sites in rows a (beneath the dimers) and rows b (between them). Each site holds one A or B atom, and independent site energies add: eAa, eBa, eAb, eBb, labelled by species and row. A occupies fractions xa and xb of the a and b sites; xs = (xa + xb)/2 is the mean A fraction, s = xa − xb the row order, and qs = 4·xs·(1 − xs).

In the grown film every layer keeps these occupations. The film's cation planes of one {111} orientation form two alternating sets; ps is the fraction of layers with rows a on the first set and rows b on the second, the other layers being reversed. The theorems take xs, s and ps positive.
-/

open Real

namespace RowOrderAndFilmOrderIn

/-- The energy per pair of sites, one a and one b, equals eBa + eBb + xs·((eAa − eBa) + (eAb − eBb)) − W·s/2. Here W = (eAb + eBa) − (eAa + eBb) is the energy cost of exchanging an A atom on an a site with a B atom on a b site. -/
theorem energy_per_site_pair_linear_in_row_order (xs s eAa eBa eAb eBb xa xb : ℝ) (hxs : 0 < xs) (hs : 0 < s) (exa : xa = xs + s / 2)
    (exb : xb = xs - s / 2) :
    xa * eAa + (1 - xa) * eBa + xb * eAb + (1 - xb) * eBb = eBa + eBb + xs * (eAa - eBa + (eAb - eBb)) - (eAb + eBa - (eAa + eBb)) * s / 2 := by
  subst exb exa
  ring

/-- The probability of A on a and B on b minus that of the exchanged arrangement, divided by their sum, equals 2s/(qs + s²), provided both denominators are nonzero. -/
theorem pair_probability_difference_over_sum (xs s qs xa xb : ℝ) (hxs : 0 < xs) (hs : 0 < s) (hne : xa * (1 - xb) + xb * (1 - xa) ≠ 0)
    (hne1 : qs + s ^ 2 ≠ 0) (eqs : qs = 4 * xs * (1 - xs)) (exa : xa = xs + s / 2)
    (exb : xb = xs - s / 2) :
    (xa * (1 - xb) - xb * (1 - xa)) / (xa * (1 - xb) + xb * (1 - xa)) = 2 * s / (qs + s ^ 2) := by
  subst exb exa eqs
  grind

/-- The film order, which is the mean A fraction of the first set of planes minus that of the second, equals (2·ps − 1) times the row order s. -/
theorem film_order_from_row_order_and_stacking_fraction (xs s ps xa xb : ℝ) (hxs : 0 < xs) (hs : 0 < s) (hps : 0 < ps) (exa : xa = xs + s / 2)
    (exb : xb = xs - s / 2) :
    ps * xa + (1 - ps) * xb - (ps * xb + (1 - ps) * xa) = (2 * ps - 1) * s := by
  subst exb exa
  ring

end RowOrderAndFilmOrderIn
